import Mathlib

/-!
# Laser heating of a thick metal layer: deposited energy and threshold fluence

A short laser pulse heats the electrons of a thick metal layer. They conduct heat in one dimension, lose none through the surface, and pass energy to a non-conducting lattice held at the starting temperature in the exchange term. Material parameters are constant.

z is the depth below the surface, fa the absorbed fluence, and d the 1/e depth of energy deposition. kk is the electron conductivity, gg the electron-lattice coupling, and l = √(kk/gg) the electron diffusion length. The threshold is reached when the lattice at the surface has received a fixed energy density; the threshold fluence is this density times d + l.

For a single cosine mode in depth, t is time, tau the decay time of the exponential pulse, cc the electron heat capacity per volume, gam the mode's decay rate, and th its electron temperature amplitude per unit source coefficient.
-/

open Real

namespace LaserHeatingOfAThickMetal

/-- The depth profile of the energy density received by the lattice has zero slope at the surface, for a deposition depth different from the diffusion length. -/
theorem lattice_energy_profile_slope_zero_at_surface (d l fa : ℝ) (hd : 0 < d) (hl : 0 < l) (hfa : 0 < fa) (hne : d ^ 2 - l ^ 2 ≠ 0) :
    deriv (fun z ↦ fa * (d * exp ((-z) / d) - l * exp ((-z) / l)) / (d ^ 2 - l ^ 2)) 0 = 0 := by
  have hder : HasDerivAt (fun z ↦ fa * (d * exp ((-z) / d) - l * exp ((-z) / l)) / (d ^ 2 - l ^ 2)) _ 0 :=
    (((((hasDerivAt_id' _).fun_neg.div_const d).exp.const_mul d).fun_sub (((hasDerivAt_id' _).fun_neg.div_const l).exp.const_mul l)).const_mul fa).div_const (d ^ 2 - l ^ 2)
  rw [hder.deriv]
  field_simp
  ring

/-- The logarithmic derivative of the threshold fluence with respect to the deposition depth, at fixed diffusion length, is d/(d + l). -/
theorem threshold_log_sensitivity_to_deposition_depth (d l : ℝ) (hd : 0 < d) (hl : 0 < l) :
    d * deriv (fun d ↦ log (d + l)) d = d / (d + l) := by
  have hder : HasDerivAt (fun d ↦ log (d + l)) _ d :=
    ((hasDerivAt_id' _).add_const l).log (by positivity)
  rw [hder.deriv]
  ring

/-- The logarithmic derivative of the threshold fluence with respect to the electron conductivity, at fixed coupling and deposition depth, is l/(2(d + l)), where l = √(kk/gg). -/
theorem threshold_log_sensitivity_to_conductivity (d kk gg : ℝ) (hd : 0 < d) (hkk : 0 < kk) (hgg : 0 < gg) :
    kk * deriv (fun kk ↦ log (d + √(kk / gg))) kk = √(kk / gg) / (2 * (d + √(kk / gg))) := by
  have hder : HasDerivAt (fun kk ↦ log (d + √(kk / gg))) _ kk :=
    ((((hasDerivAt_id' _).div_const gg).sqrt (by positivity)).const_add d).log (by positivity)
  rw [hder.deriv]
  grind

/-- The logarithmic derivative of the threshold fluence with respect to the electron-lattice coupling, at fixed conductivity and deposition depth, is −l/(2(d + l)), where l = √(kk/gg). -/
theorem threshold_log_sensitivity_to_coupling (d kk gg : ℝ) (hd : 0 < d) (hkk : 0 < kk) (hgg : 0 < gg) :
    gg * deriv (fun gg ↦ log (d + √(kk / gg))) gg = (-√(kk / gg)) / (2 * (d + √(kk / gg))) := by
  have hder : HasDerivAt (fun gg ↦ log (d + √(kk / gg))) _ gg :=
    ((((hasDerivAt_const _ kk).fun_div (hasDerivAt_id' _) (by positivity)).sqrt (by positivity)).const_add d).log (by positivity)
  rw [hder.deriv]
  grind

/-- For gam·tau ≠ 1, the stated mode amplitude satisfies the equation for decay at the rate gam driven by the exponential pulse exp(−t/tau)/tau, at every time t > 0. -/
theorem mode_amplitude_satisfies_driven_decay_equation (t tau cc gam th : ℝ) (ht : 0 < t) (htau : 0 < tau) (hcc : 0 < cc) (hgam : 0 < gam)
    (hne : cc * (gam * tau - 1) ≠ 0)
    (eth : th = (exp ((-t) / tau) - exp ((-gam) * t)) / (cc * (gam * tau - 1))) :
    cc * deriv (fun t ↦ (exp ((-t) / tau) - exp ((-gam) * t)) / (cc * (gam * tau - 1))) t + cc * gam * th = exp ((-t) / tau) / tau := by
  subst eth
  have hder : HasDerivAt (fun t ↦ (exp ((-t) / tau) - exp ((-gam) * t)) / (cc * (gam * tau - 1))) _ t :=
    (((hasDerivAt_id' _).fun_neg.div_const tau).exp.fun_sub ((hasDerivAt_id' _).const_mul (-gam)).exp).div_const (cc * (gam * tau - 1))
  rw [hder.deriv]
  grind

end LaserHeatingOfAThickMetal
